import Mathlib

/-!
# Steady indium coverage of an InₓP₁₋ₓ film during plasma etching

A model InₓP₁₋ₓ film with indium atomic fraction x is etched in a CH₄/H₂ plasma. Indium covers a fraction t of the surface sites (t is the coverage θ, not time), and phosphorus covers 1 − t. The rate constants are a = k_In and b = k_P, so indium leaves with atomic flux a·t and phosphorus with b·(1 − t). The total removal flux is J = a·t + b·(1 − t).

The number N of sites per area is fixed, and each departing atom exposes one film atom, so the film supplies indium at the rate x·J. The net indium accumulation rate x·J − a·t equals N times the time derivative of the coverage; a steady surface is one where it vanishes. The theorems take a, b, x and, where it appears, t to be positive.
-/

open Real

namespace SteadyIndiumCoverageOfAnIn

/-- At the coverage b/(a + b), where indium and phosphorus leave equally fast, the net indium accumulation rate is (2x − 1)·a·b/(a + b). -/
theorem net_indium_rate_at_equal_flux_coverage (a b x : ℝ) (ha : 0 < a) (hb : 0 < b) (hx : 0 < x) :
    x * (a * (b / (a + b)) + b * (1 - b / (a + b))) - a * (b / (a + b)) = (2 * x - 1) * a * b / (a + b) := by
  field_simp
  ring

/-- Indium supply minus indium removal, x·J − a·t, equals x times the phosphorus flux minus (1 − x) times the indium flux. -/
theorem net_indium_rate_in_terms_of_both_fluxes (a b t x : ℝ) (ha : 0 < a) (hb : 0 < b) (ht : 0 < t) (hx : 0 < x) :
    x * (a * t + b * (1 - t)) - a * t = x * b * (1 - t) - (1 - x) * a * t := by
  ring

/-- The net indium accumulation rate is zero at the coverage x·b/(x·b + (1 − x)·a), provided the denominator is nonzero. -/
theorem net_indium_rate_vanishes_at_steady_coverage (a b x : ℝ) (ha : 0 < a) (hb : 0 < b) (hx : 0 < x) (hne : x * b + (1 - x) * a ≠ 0) :
    x * (a * (x * b / (x * b + (1 - x) * a)) + b * (1 - x * b / (x * b + (1 - x) * a))) - a * (x * b / (x * b + (1 - x) * a)) = 0 := by
  grind

/-- The derivative of the net indium accumulation rate with respect to the coverage t is −(x·b + (1 − x)·a), independent of t. -/
theorem slope_of_net_indium_rate_in_coverage (a b t x : ℝ) (ha : 0 < a) (hb : 0 < b) (ht : 0 < t) (hx : 0 < x) :
    deriv (fun t ↦ x * (a * t + b * (1 - t)) - a * t) t = -(x * b + (1 - x) * a) := by
  have hder : HasDerivAt (fun t ↦ x * (a * t + b * (1 - t)) - a * t) _ t :=
    ((((hasDerivAt_id' _).const_mul a).fun_add (((hasDerivAt_id' _).const_sub 1).const_mul b)).const_mul x).fun_sub ((hasDerivAt_id' _).const_mul a)
  rw [hder.deriv]
  ring

/-- The steady indium coverage minus the film's indium fraction x equals x·(1 − x)·(b − a)/(x·b + (1 − x)·a), provided the denominator is nonzero. -/
theorem steady_coverage_minus_bulk_fraction (a b x : ℝ) (ha : 0 < a) (hb : 0 < b) (hx : 0 < x) (hne : x * b + (1 - x) * a ≠ 0) :
    x * b / (x * b + (1 - x) * a) - x = x * (1 - x) * (b - a) / (x * b + (1 - x) * a) := by
  field_simp
  ring

end SteadyIndiumCoverageOfAnIn
